import Mathlib

/-!
# Edge conditions for the potential under an ohmic contact

A current I0 enters a thin semiconductor sheet at the edge x = 0 of a metal contact and leaves it through the contact into the metal. The far edge x = L is insulating. The metal is equipotential, the interface is uniform and ohmic, and the potential in the sheet depends on x alone.

L is the length of the contact along x, W its width, and Rs the sheet resistance of the semiconductor beneath it. LT is the transfer length, the square root of the specific contact resistivity divided by Rs. All five quantities are positive. The potential of the sheet minus that of the metal is given by the profile I0 · Rs · LT / W · cosh((L − x) / LT) / sinh(L / LT).
-/

open Real

namespace EdgeConditionsForThePotentialUnder

/-- At the front edge x = 0, the sheet current given by Ohm's law, −W/Rs times the x-derivative of the potential profile, equals the injected current I0. -/
theorem sheet_current_at_front_edge_eq_injected_current (L W Rs LT I0 : ℝ) (hL : 0 < L) (hW : 0 < W) (hRs : 0 < Rs) (hLT : 0 < LT) (hI0 : 0 < I0) :
    (-W) / Rs * deriv (fun x ↦ I0 * Rs * LT / W * cosh ((L - x) / LT) / sinh (L / LT)) 0 = I0 := by
  have hder : HasDerivAt (fun x ↦ I0 * Rs * LT / W * cosh ((L - x) / LT) / sinh (L / LT)) _ 0 :=
    ((((hasDerivAt_id' _).const_sub L).div_const LT).cosh.const_mul (I0 * Rs * LT / W)).div_const (sinh (L / LT))
  rw [hder.deriv]
  field_simp
  ring

/-- The x-derivative of the potential profile is zero at the insulating far edge x = L. -/
theorem potential_slope_at_far_edge_eq_zero (L W Rs LT I0 : ℝ) (hL : 0 < L) (hW : 0 < W) (hRs : 0 < Rs) (hLT : 0 < LT) (hI0 : 0 < I0) :
    deriv (fun x ↦ I0 * Rs * LT / W * cosh ((L - x) / LT) / sinh (L / LT)) L = 0 := by
  have hder : HasDerivAt (fun x ↦ I0 * Rs * LT / W * cosh ((L - x) / LT) / sinh (L / LT)) _ L :=
    ((((hasDerivAt_id' _).const_sub L).div_const LT).cosh.const_mul (I0 * Rs * LT / W)).div_const (sinh (L / LT))
  rw [hder.deriv]
  norm_num

end EdgeConditionsForThePotentialUnder
